import Mathlib

/-!
# Solubility of an amphoteric metal hydroxide and diffusion through a pore

An excess of solid M(OH)₂ is in equilibrium with a dilute, ideal solution at fixed temperature. The metal dissolves as M²⁺ and M(OH)₃⁻. H is the proton concentration; it and the ion concentrations in the solubility formulas are divided by 1 mol/L. ks is the solubility product [M²⁺][OH⁻]², and kw is the ionic product of water. The concentration of M²⁺ is A·H², that of M(OH)₃⁻ is B/H, and their sum is the solubility. x is H divided by its value at least solubility.

In a straight pore of length w, dissolved metal diffuses steadily without field or flow, both ions with diffusion coefficient dm. z is the distance from the pore bottom, where the total metal concentration is s; at the mouth it is zero.
-/

open Real

namespace SolubilityOfAnAmphotericMetalHydroxide

/-- With the hydroxide concentration written as kw/H, the solubility product gives an M²⁺ concentration of (ks/kw²)·H², quadratic in the proton concentration. -/
theorem cation_concentration_from_proton_concentration (H ks kw : ℝ) (hH : 0 < H) (hks : 0 < ks) (hkw : 0 < kw) :
    ks / (kw / H) ^ 2 = ks / kw ^ 2 * H ^ 2 := by
  field_simp

/-- The solubility divided by its least value, (x² + 2/x)/3, exceeds 1 by (x − 1)²(x + 2)/(3x). -/
theorem relative_excess_solubility_factored (x : ℝ) (hx : 0 < x) :
    (x ^ 2 + 2 / x) / 3 - 1 = (x - 1) ^ 2 * (x + 2) / (3 * x) := by
  field_simp
  ring

/-- The proton concentration times the derivative of the solubility with respect to it equals twice the M²⁺ concentration minus the M(OH)₃⁻ concentration. This is the net charge concentration of the dissolved metal in units of the elementary charge. -/
theorem proton_concentration_mul_solubility_deriv_eq_metal_charge (A B H : ℝ) (hA : 0 < A) (hB : 0 < B) (hH : 0 < H) :
    H * deriv (fun H ↦ A * H ^ 2 + B / H) H = 2 * A * H ^ 2 - B / H := by
  have hder : HasDerivAt (fun H ↦ A * H ^ 2 + B / H) _ H :=
    (((hasDerivAt_id' _).fun_pow 2).const_mul A).fun_add ((hasDerivAt_const _ B).fun_div (hasDerivAt_id' _) (by positivity))
  rw [hder.deriv]
  field_simp
  ring

/-- For the linear concentration profile s·(1 − z/w), the diffusive flux, −dm times the concentration gradient, equals dm·s/w. -/
theorem diffusive_flux_of_linear_pore_profile (z s w dm : ℝ) (hz : 0 < z) (hs : 0 < s) (hw : 0 < w) (hdm : 0 < dm) :
    (-dm) * deriv (fun z ↦ s * (1 - z / w)) z = dm * s / w := by
  have hder : HasDerivAt (fun z ↦ s * (1 - z / w)) _ z :=
    (((hasDerivAt_id' _).div_const w).const_sub 1).const_mul s
  rw [hder.deriv]
  ring

end SolubilityOfAnAmphotericMetalHydroxide
